import Mathlib

/-!
# Bond energy of an ordering fcc alloy with four sublattices

A binary alloy of A and B occupies a rigid fcc lattice divided into four equal sublattices, each filled at random and independently of the others. Only nearest-neighbour bonds count, and their energies do not depend on composition. Bond energies are per mole of atoms, relative to pure fcc A and B. v is the energy of one mole of A–B bonds minus the mean of the A–A and B–B values. y1 to y4 are the B fractions on the sublattices, and x is the overall B fraction. n1, n2 and n3 are the amplitudes of concentration waves along the three cube axes, which give the sublattices the B fractions x + n1 + n2 + n3, x + n1 − n2 − n3, x − n1 + n2 − n3 and x − n1 − n2 + n3. In L1₂ order, q is the B fraction on the first sublattice and p that on each of the other three.
-/

open Real

namespace BondEnergyOfAnOrderingFcc

/-- The bond energy summed over the six pairs of sublattices can be written using only the sum of the four B fractions and the sum of their squares. -/
theorem pair_bond_energy_eq_sums_of_fractions (y1 y2 y3 y4 v : ℝ) (hy1 : 0 < y1) (hy2 : 0 < y2) (hy3 : 0 < y3) (hy4 : 0 < y4) :
    v * (y1 * (1 - y2) + y2 * (1 - y1) + y1 * (1 - y3) + y3 * (1 - y1) + y1 * (1 - y4) + y4 * (1 - y1) + y2 * (1 - y3) + y3 * (1 - y2) + y2 * (1 - y4) + y4 * (1 - y2) + y3 * (1 - y4) + y4 * (1 - y3)) = v * (3 * (y1 + y2 + y3 + y4) - (y1 + y2 + y3 + y4) ^ 2 + y1 ^ 2 + y2 ^ 2 + y3 ^ 2 + y4 ^ 2) := by
  ring

/-- With the sublattice fractions given by three concentration waves, the bond energy is the disordered value 12vx(1 − x) plus 4v times the sum of the squared amplitudes. -/
theorem bond_energy_eq_disordered_plus_wave_terms (x v n1 n2 n3 : ℝ) (hx : 0 < x) :
    v * (12 * x - 16 * x ^ 2 + (x + n1 + n2 + n3) ^ 2 + (x + n1 - n2 - n3) ^ 2 + (x - n1 + n2 - n3) ^ 2 + (x - n1 - n2 + n3) ^ 2) = 12 * v * x * (1 - x) + 4 * v * (n1 ^ 2 + n2 ^ 2 + n3 ^ 2) := by
  ring

/-- For L1₂ order, the bond energy written with the overall B fraction (3p + q)/4 and three equal wave amplitudes (q − p)/4 equals the two-sublattice form. In that form, 3v multiplies (1 − p)q + p(1 − q), and 6v multiplies p(1 − p). -/
theorem l12_wave_energy_eq_two_sublattice_form (p q v : ℝ) (hp : 0 < p) (hq : 0 < q) :
    12 * v * ((3 * p + q) / 4) * (1 - (3 * p + q) / 4) + 12 * v * ((q - p) / 4) ^ 2 = 3 * v * ((1 - p) * q + p * (1 - q)) + 6 * v * p * (1 - p) := by
  ring

end BondEnergyOfAnOrderingFcc
